import Mathlib

/-!
# Power-law duality of central potentials: relations between the dual parameters

A particle in the central potential g·r^nu obeys the dimensionless radial equation −u″ + [(lam²−1/4)/r² + g·r^nu]u = E·u. In three dimensions lam = ell+1/2, with ell the angular quantum number. With s = (nu+2)/2 > 0, substituting ρ = r^s and w = r^((s−1)/2)·u gives a dual equation of the same form, with exponent nub = −2·nu/(nu+2), centrifugal parameter lamb = lam/s, energy Ebar = −g/s² and coupling −E/s².

The regular solution is r^(lam+1/2) times a double power series in −E·r² and g·r^q, with q = nu+2 and constant term 1; c01 is the coefficient of g·r^q. In the dual series, d10 is the coefficient of −Ebar·ρ², and qb = 2/s is the power of ρ accompanying the coupling. The parameter formulas and the values of c01 and d10 from the series recursion are taken as premises.
-/

open Real

namespace PowerLawDualityOfCentralPotentials

/-- The exponents of the potential and its dual satisfy (nu + 2)(nub + 2) = 4. -/
theorem shifted_exponents_product_eq_four (s nu nub : ℝ) (hs : 0 < s) (hne : nu + 2 ≠ 0) (enu : nu = 2 * s - 2)
    (enub : nub = (-2) * nu / (nu + 2)) :
    (nu + 2) * (nub + 2) = 4 := by
  subst enub enu
  grind

/-- The substitution exponent of the dual problem, (nub + 2)/2, equals 1/s. -/
theorem dual_substitution_exponent_eq_reciprocal (s nu nub : ℝ) (hs : 0 < s) (hne : nu + 2 ≠ 0) (enu : nu = 2 * s - 2)
    (enub : nub = (-2) * nu / (nu + 2)) :
    (nub + 2) / 2 = 1 / s := by
  subst enub enu
  grind

/-- Applying the duality map a second time gives the coupling −Ebar/((nub + 2)/2)², which equals the original coupling g. -/
theorem double_dual_coupling_eq_original (s g Ebar nu nub : ℝ) (hs : 0 < s) (hne : nu + 2 ≠ 0) (hne1 : ((nub + 2) / 2) ^ 2 ≠ 0)
    (eEbar : Ebar = (-g) / s ^ 2) (enu : nu = 2 * s - 2) (enub : nub = (-2) * nu / (nu + 2)) :
    (-Ebar) / ((nub + 2) / 2) ^ 2 = g := by
  subst enub enu eEbar
  grind

/-- The power qb = 2/s of ρ that accompanies the coupling in the dual series equals nub + 2. -/
theorem dual_coupling_power_eq_dual_exponent_add_two (s nu nub qb : ℝ) (hs : 0 < s) (hne : nu + 2 ≠ 0) (enu : nu = 2 * s - 2)
    (enub : nub = (-2) * nu / (nu + 2)) (eqb : qb = 2 / s) :
    qb = nub + 2 := by
  subst eqb enub enu
  grind

/-- For lam > 0, the first-order energy coefficient of the dual series, d10 = 1/(2(2 + 2·lamb)), equals s² times the first-order coupling coefficient of the original series, c01 = 1/(q(q + 2·lam)). -/
theorem dual_energy_coeff_eq_s_sq_mul_coupling_coeff (s lam nu q c01 lamb d10 : ℝ) (hs : 0 < s) (hlam : 0 < lam) (hne : q * (q + 2 * lam) ≠ 0)
    (enu : nu = 2 * s - 2) (eq : q = nu + 2) (ec01 : c01 = 1 / (q * (q + 2 * lam)))
    (elamb : lamb = lam / s) (ed10 : d10 = 1 / (2 * (2 + 2 * lamb))) :
    d10 = s ^ 2 * c01 := by
  subst ed10 elamb ec01 eq enu
  grind

/-- For s = 3/4, which belongs to the potential g·r^(−1/2), and ell > 0, the dual angular quantum number in three-dimensional notation, (ell + 1/2)/s − 1/2, equals (8·ell + 1)/6. -/
theorem dual_angular_number_for_inverse_sqrt_potential (ell : ℝ) (hell : 0 < ell) :
    (ell + 1 / 2) / (3 / 4) - 1 / 2 = (8 * ell + 1) / 6 := by
  ring

end PowerLawDualityOfCentralPotentials
